import Mathlib

/-!
# Junction-to-ambient resistance of the two-resistor package model

A die releases power P at its junction J in a steady state. Heat reaches a common ambient A through the case top C or the board B. Each node has one temperature, and each link carries its temperature drop divided by a constant positive resistance: rjc, rca, rjb, rba for links JC, CA, JB, BA. The path resistances are rt = rjc + rca and rb = rjb + rba.

uj, uc, ub are the temperature rises of J, C, B above ambient; f1, f2, f3, f4 are arbitrary trial flows along JC, CA, JB, BA, positive towards ambient. If a trial share x of P takes the top path and 1 − x the board path, Φ = Σ resistance·flow² satisfies Φ/P² = rt·x² + rb·(1 − x)². The physical top share is xs = rb/(rt + rb); the junction-to-ambient resistance uj/P is ths = rt·rb/(rt + rb).
-/

open Real

namespace JunctionToAmbientResistanceOfThe

/-- The sum over the four links of trial flow times temperature drop equals the sum over J, C and B of the node's temperature rise times its net outflow. -/
theorem link_sum_collected_by_nodes (uj uc ub f1 f2 f3 f4 : ℝ) :
    f1 * (uj - uc) + f2 * uc + f3 * (uj - ub) + f4 * ub = uj * (f1 + f3) + uc * (f2 - f1) + ub * (f4 - f3) := by
  ring

/-- As a polynomial in the trial top share x, Φ/P² = rt·x² + rb·(1 − x)² equals (rt + rb)·x² − 2·rb·x + rb. -/
theorem phi_expanded_in_top_share (rjc rca rjb rba x rb rt : ℝ) (hrjc : 0 < rjc) (hrca : 0 < rca) (hrjb : 0 < rjb)
    (hrba : 0 < rba) (erb : rb = rjb + rba) (ert : rt = rjc + rca) :
    rt * x ^ 2 + rb * (1 - x) ^ 2 = (rt + rb) * x ^ 2 - 2 * rb * x + rb := by
  subst ert erb
  ring

/-- Φ/P² equals (rt + rb)·(x − xs)² + ths, a parabola in the trial share x with its vertex at xs and vertex height ths. -/
theorem phi_completed_square (rjc rca rjb rba x rb rt ths xs : ℝ) (hrjc : 0 < rjc) (hrca : 0 < rca) (hrjb : 0 < rjb)
    (hrba : 0 < rba) (erb : rb = rjb + rba) (ert : rt = rjc + rca)
    (eths : ths = rt * rb / (rt + rb)) (exs : xs = rb / (rt + rb)) :
    rt * x ^ 2 + rb * (1 - x) ^ 2 = (rt + rb) * (x - xs) ^ 2 + ths := by
  subst exs eths ert erb
  field_simp
  ring

/-- At the top share xs, the temperature drop per unit power along the top path, rt·xs, equals that along the board path, rb·(1 − xs). -/
theorem path_drops_equal_at_physical_share (rjc rca rjb rba rb rt xs : ℝ) (hrjc : 0 < rjc) (hrca : 0 < rca) (hrjb : 0 < rjb)
    (hrba : 0 < rba) (erb : rb = rjb + rba) (ert : rt = rjc + rca)
    (exs : xs = rb / (rt + rb)) :
    rt * xs = rb * (1 - xs) := by
  subst exs ert erb
  field_simp
  ring

/-- The derivative of the junction-to-ambient resistance with respect to the junction-to-case resistance rjc, with the other three resistances fixed, is xs², the square of the top path's share of the power. -/
theorem deriv_resistance_wrt_rjc_eq_top_share_sq (rjc rca rjb rba rb rt xs : ℝ) (hrjc : 0 < rjc) (hrca : 0 < rca) (hrjb : 0 < rjb)
    (hrba : 0 < rba) (erb : rb = rjb + rba) (ert : rt = rjc + rca)
    (exs : xs = rb / (rt + rb)) :
    deriv (fun rjc ↦ (rjc + rca) * (rjb + rba) / (rjc + rca + (rjb + rba))) rjc = xs ^ 2 := by
  subst exs ert erb
  have hder : HasDerivAt (fun rjc ↦ (rjc + rca) * (rjb + rba) / (rjc + rca + (rjb + rba))) _ rjc :=
    (((hasDerivAt_id' _).add_const rca).mul_const (rjb + rba)).fun_div (((hasDerivAt_id' _).add_const rca).add_const (rjb + rba)) (by positivity)
  rw [hder.deriv]
  field_simp
  ring

/-- The derivative of the junction-to-ambient resistance with respect to the case-to-ambient resistance rca, with the other three resistances fixed, is xs², the square of the top path's share of the power. -/
theorem deriv_resistance_wrt_rca_eq_top_share_sq (rjc rca rjb rba rb rt xs : ℝ) (hrjc : 0 < rjc) (hrca : 0 < rca) (hrjb : 0 < rjb)
    (hrba : 0 < rba) (erb : rb = rjb + rba) (ert : rt = rjc + rca)
    (exs : xs = rb / (rt + rb)) :
    deriv (fun rca ↦ (rjc + rca) * (rjb + rba) / (rjc + rca + (rjb + rba))) rca = xs ^ 2 := by
  subst exs ert erb
  have hder : HasDerivAt (fun rca ↦ (rjc + rca) * (rjb + rba) / (rjc + rca + (rjb + rba))) _ rca :=
    (((hasDerivAt_id' _).const_add rjc).mul_const (rjb + rba)).fun_div (((hasDerivAt_id' _).const_add rjc).add_const (rjb + rba)) (by positivity)
  rw [hder.deriv]
  field_simp
  ring

/-- The derivative of the junction-to-ambient resistance with respect to the junction-to-board resistance rjb, with the other three resistances fixed, is (1 − xs)², the square of the board path's share of the power. -/
theorem deriv_resistance_wrt_rjb_eq_board_share_sq (rjc rca rjb rba rb rt xs : ℝ) (hrjc : 0 < rjc) (hrca : 0 < rca) (hrjb : 0 < rjb)
    (hrba : 0 < rba) (erb : rb = rjb + rba) (ert : rt = rjc + rca)
    (exs : xs = rb / (rt + rb)) :
    deriv (fun rjb ↦ (rjc + rca) * (rjb + rba) / (rjc + rca + (rjb + rba))) rjb = (1 - xs) ^ 2 := by
  subst exs ert erb
  have hder : HasDerivAt (fun rjb ↦ (rjc + rca) * (rjb + rba) / (rjc + rca + (rjb + rba))) _ rjb :=
    (((hasDerivAt_id' _).add_const rba).const_mul (rjc + rca)).fun_div (((hasDerivAt_id' _).add_const rba).const_add (rjc + rca)) (by positivity)
  rw [hder.deriv]
  field_simp
  ring

/-- The derivative of the junction-to-ambient resistance with respect to the board-to-ambient resistance rba, with the other three resistances fixed, is (1 − xs)², the square of the board path's share of the power. -/
theorem deriv_resistance_wrt_rba_eq_board_share_sq (rjc rca rjb rba rb rt xs : ℝ) (hrjc : 0 < rjc) (hrca : 0 < rca) (hrjb : 0 < rjb)
    (hrba : 0 < rba) (erb : rb = rjb + rba) (ert : rt = rjc + rca)
    (exs : xs = rb / (rt + rb)) :
    deriv (fun rba ↦ (rjc + rca) * (rjb + rba) / (rjc + rca + (rjb + rba))) rba = (1 - xs) ^ 2 := by
  subst exs ert erb
  have hder : HasDerivAt (fun rba ↦ (rjc + rca) * (rjb + rba) / (rjc + rca + (rjb + rba))) _ rba :=
    (((hasDerivAt_id' _).const_add rjb).const_mul (rjc + rca)).fun_div (((hasDerivAt_id' _).const_add rjb).const_add (rjc + rca)) (by positivity)
  rw [hder.deriv]
  field_simp
  ring

end JunctionToAmbientResistanceOfThe
